import Mathlib

/-!
# Apparent enthalpy of volatilisation of an oligomeric halide

A pure condensed halide MX is in equilibrium with an ideal vapour of oligomers (MX)ⱼ. Their partial pressures obey ln(pⱼ/p°) = −ΔGⱼ/(RT), where p° is the standard pressure and ΔGⱼ = ΔHⱼ − TΔSⱼ refers to j MX(c) → (MX)ⱼ(g), per mole of oligomer.

The symbol g is the gas constant R, t is the temperature T, and u = 1/T. For monomer, dimer and trimer, h1, h2, h3 are the enthalpies ΔHⱼ and s1, s2, s3 the standard entropies ΔSⱼ, all positive. In the first theorem h1 and s1 are values at a reference temperature t0, c1 is a constant positive heat-capacity change, and e1 is ΔH₁ at t. Elsewhere enthalpies and entropies are constant, and q1, q2, q3 are pⱼ/p°. PM = q1 + 2·q2 + 3·q3 is the total metal pressure and PG = q1 + q2 + q3 the summed vapour pressure, both divided by p°.
-/

open Real

namespace ApparentEnthalpyOfVolatilisationOfAn

/-- With ΔH₁ = e1 = h1 + c1·(t − t0) and ΔS₁ = s1 + c1·ln(t/t0), the logarithmic pressure ln(p₁/p°) = −ΔG₁/(RT) satisfies T²·d ln(p₁/p°)/dT = ΔH₁/R. -/
theorem vant_hoff_equation_with_constant_heat_capacity_change (h1 s1 c1 g t t0 e1 : ℝ) (hh1 : 0 < h1) (hs1 : 0 < s1) (hc1 : 0 < c1) (hg : 0 < g)
    (ht : 0 < t) (ht0 : 0 < t0) (ee1 : e1 = h1 + c1 * (t - t0)) :
    t ^ 2 * deriv (fun t ↦ (-(h1 + c1 * (t - t0) - t * (s1 + c1 * log (t / t0)))) / (g * t)) t = e1 / g := by
  subst ee1
  have hder : HasDerivAt (fun t ↦ (-(h1 + c1 * (t - t0) - t * (s1 + c1 * log (t / t0)))) / (g * t)) _ t :=
    (((((hasDerivAt_id' _).sub_const t0).const_mul c1).const_add h1).fun_sub ((hasDerivAt_id' _).fun_mul (((((hasDerivAt_id' _).div_const t0).log (by positivity)).const_mul c1).const_add s1))).fun_neg.fun_div ((hasDerivAt_id' _).const_mul g) (by positivity)
  rw [hder.deriv]
  field_simp
  ring

/-- For a vapour of monomer, dimer and trimer with constant reaction enthalpies and entropies, the apparent enthalpy −R·d ln PM/d(1/T) is the mean of the ΔHⱼ weighted by j·qⱼ/PM, the fraction of gaseous metal atoms bound in each oligomer. -/
theorem metal_pressure_slope_gives_metal_weighted_enthalpy (h1 h2 h3 s1 s2 s3 g u q1 q2 q3 PM : ℝ) (hh1 : 0 < h1) (hh2 : 0 < h2) (hh3 : 0 < h3)
    (hs1 : 0 < s1) (hs2 : 0 < s2) (hs3 : 0 < s3) (hg : 0 < g) (hu : 0 < u)
    (eq1 : q1 = exp (s1 / g - h1 * u / g)) (eq2 : q2 = exp (s2 / g - h2 * u / g))
    (eq3 : q3 = exp (s3 / g - h3 * u / g)) (ePM : PM = q1 + 2 * q2 + 3 * q3) :
    (-g) * deriv (fun u ↦ log (exp (s1 / g - h1 * u / g) + 2 * exp (s2 / g - h2 * u / g) + 3 * exp (s3 / g - h3 * u / g))) u = (q1 * h1 + 2 * q2 * h2 + 3 * q3 * h3) / PM := by
  subst ePM eq3 eq2 eq1
  have hder : HasDerivAt (fun u ↦ log (exp (s1 / g - h1 * u / g) + 2 * exp (s2 / g - h2 * u / g) + 3 * exp (s3 / g - h3 * u / g))) _ u :=
    ((((((hasDerivAt_id' _).const_mul h1).div_const g).const_sub (s1 / g)).exp.fun_add (((((hasDerivAt_id' _).const_mul h2).div_const g).const_sub (s2 / g)).exp.const_mul 2)).fun_add (((((hasDerivAt_id' _).const_mul h3).div_const g).const_sub (s3 / g)).exp.const_mul 3)).log (by positivity)
  rw [hder.deriv]
  field_simp
  ring

/-- For a vapour of monomer, dimer and trimer with constant reaction enthalpies and entropies, the apparent enthalpy of the summed vapour pressure, −R·d ln PG/d(1/T), is the mean of the ΔHⱼ weighted by the mole fractions qⱼ/PG. -/
theorem summed_pressure_slope_gives_mole_fraction_weighted_enthalpy (h1 h2 h3 s1 s2 s3 g u q1 q2 q3 PG : ℝ) (hh1 : 0 < h1) (hh2 : 0 < h2) (hh3 : 0 < h3)
    (hs1 : 0 < s1) (hs2 : 0 < s2) (hs3 : 0 < s3) (hg : 0 < g) (hu : 0 < u)
    (eq1 : q1 = exp (s1 / g - h1 * u / g)) (eq2 : q2 = exp (s2 / g - h2 * u / g))
    (eq3 : q3 = exp (s3 / g - h3 * u / g)) (ePG : PG = q1 + q2 + q3) :
    (-g) * deriv (fun u ↦ log (exp (s1 / g - h1 * u / g) + exp (s2 / g - h2 * u / g) + exp (s3 / g - h3 * u / g))) u = (q1 * h1 + q2 * h2 + q3 * h3) / PG := by
  subst ePG eq3 eq2 eq1
  have hder : HasDerivAt (fun u ↦ log (exp (s1 / g - h1 * u / g) + exp (s2 / g - h2 * u / g) + exp (s3 / g - h3 * u / g))) _ u :=
    ((((((hasDerivAt_id' _).const_mul h1).div_const g).const_sub (s1 / g)).exp.fun_add ((((hasDerivAt_id' _).const_mul h2).div_const g).const_sub (s2 / g)).exp).fun_add ((((hasDerivAt_id' _).const_mul h3).div_const g).const_sub (s3 / g)).exp).log (by positivity)
  rw [hder.deriv]
  field_simp
  ring

end ApparentEnthalpyOfVolatilisationOfAn
